import Mathlib

/-!
# Contact resistance of spheres pressed between two pads: algebraic steps

Nn spheres of radius bb, pressed between flat pads, conduct through circular equipotential spots of radius a ≪ bb. The bodies at a spot are ohmic half-spaces; rho is the resistivity of one or, where stated, the mean of both. Elastic contacts are frictionless, with contact modulus Ee, where 1/Ee = (1−ν₁²)/E₁ + (1−ν₂²)/E₂ (Young's moduli E₁, E₂; Poisson ratios ν₁, ν₂). The Hertz pressure is p₀√(1−r²/a²) at distance r from the spot centre. Hh is the softer body's hardness. Sm is the sum of 1/dᵢⱼ over ordered pairs of distinct spots with centre distances dᵢⱼ ≫ a.

Taken as given: at distance s, a point current I produces the potential rho·I/(2πs), and a point force f the combined displacement f/(π·Ee·s). Integrating (a²−r′²)^(∓1/2)/s over the spot, with r′ the source's radial position, gives J₋ = π² and J₊ = π²(2a²−r²)/4.
-/

open Real

namespace ContactResistanceOfSpheresPressedBetween

/-- The point-source factor rho/(2π), times the prefactor 1/(2πa) of the current density per unit current, times the disc integral J₋ = π², equals rho/(4a), the constriction resistance of one half-space of resistivity rho. -/
theorem half_space_constriction_resistance (a rho : ℝ) (ha : 0 < a) (hrho : 0 < rho) :
    rho / (2 * π) / (2 * π * a) * π ^ 2 = rho / (4 * a) := by
  field_simp
  ring

/-- With peak pressure p₀ = 2·Ee·a/(π·bb), the displacement p₀·J₊/(π·Ee·a) equals the approach a²/bb minus the undeformed gap r²/(2·bb). -/
theorem hertz_displacement_eq_approach_minus_gap (a r Ee bb : ℝ) (ha : 0 < a) (hr : 0 < r) (hEe : 0 < Ee) (hbb : 0 < bb) :
    2 * Ee * a / (π * bb) / (π * Ee * a) * π ^ 2 * (2 * a ^ 2 - r ^ 2) / 4 = a ^ 2 / bb - r ^ 2 / (2 * bb) := by
  field_simp
  ring

/-- With peak pressure p₀ = 2·Ee·a/(π·bb), the contact load (2/3)πa²p₀ equals 4·Ee·a³/(3·bb). -/
theorem hertz_load_in_terms_of_spot_radius (a Ee bb : ℝ) (ha : 0 < a) (hEe : 0 < Ee) (hbb : 0 < bb) :
    2 * π * a ^ 2 * (2 * Ee * a / (π * bb)) / 3 = 4 * Ee * a ^ 3 / (3 * bb) := by
  field_simp
  ring

/-- The Hertz load 4·Ee·a³/(3·bb) divided by the spot area πa² gives the mean pressure 4·Ee·a/(3π·bb). -/
theorem hertz_mean_pressure (a Ee bb : ℝ) (ha : 0 < a) (hEe : 0 < Ee) (hbb : 0 < bb) :
    4 * Ee * a ^ 3 / (3 * bb) / (π * a ^ 2) = 4 * Ee * a / (3 * π * bb) := by
  field_simp

/-- At the spot radius 3π·bb·Hh/(4·Ee), where the Hertz mean pressure equals the hardness, the load given by hardness times spot area is 9π³·bb²·Hh³/(16·Ee²). -/
theorem load_at_elastic_plastic_crossover (Ee bb Hh : ℝ) (hEe : 0 < Ee) (hbb : 0 < bb) (hHh : 0 < Hh) :
    π * Hh * (3 * π * bb * Hh / (4 * Ee)) ^ 2 = 9 * π ^ 3 * bb ^ 2 * Hh ^ 3 / (16 * Ee ^ 2) := by
  ring

/-- For Nn spots carrying equal currents between two half-spaces of mean resistivity rho, the independent-spot resistance rho/(2·Nn·a) plus the leading interaction term 2·rho·Sm/(2π·Nn²) equals rho/(2·Nn·a) times 1 + χ, where χ = 2a·Sm/(π·Nn). -/
theorem interacting_spots_resistance_factorization (a rho Nn Sm : ℝ) (ha : 0 < a) (hrho : 0 < rho) (hNn : 0 < Nn) (hSm : 0 < Sm) :
    rho / (2 * Nn * a) + 2 * rho * Sm / (2 * π * Nn ^ 2) = rho / (2 * Nn * a) * (1 + 2 * a * Sm / (π * Nn)) := by
  field_simp

/-- For one half-space of resistivity rho with Nn spots carrying equal currents, the independent-spot resistance rho/(4·Nn·a) plus the leading interaction term rho·Sm/(2π·Nn²) equals rho/(4·Nn·a) times 1 + χ, with the same χ = 2a·Sm/(π·Nn). -/
theorem interacting_spots_one_half_space_factorization (a rho Nn Sm : ℝ) (ha : 0 < a) (hrho : 0 < rho) (hNn : 0 < Nn) (hSm : 0 < Sm) :
    rho / (4 * Nn * a) + rho * Sm / (2 * π * Nn ^ 2) = rho / (4 * Nn * a) * (1 + 2 * a * Sm / (π * Nn)) := by
  field_simp
  ring

end ContactResistanceOfSpheresPressedBetween
